import Mathlib

/-!
# Ligand exchange with a closed ammonia dose: two identities for the equilibrium quadratic

A surface carries amide ligands that exchange one for one with ammonia in a closed vessel of fixed volume and temperature:

surface–NEtMe + NH₃(g) ⇌ surface–NH₂ + HNEtMe(g).

The gases are ideal, and the sites are equivalent and independent. Initially there is neither free amine nor surface NH₂ on these sites. The exchange is the sole reaction, and no gas is held on the surface without reacting.

Here k > 0 is the equilibrium constant, q > 0 is the number of NH₃ molecules dosed per exchangeable ligand, and y is the fraction of these ligands exchanged. Per initial ligand, 1 − y of ligand and q − y of ammonia remain, so equilibrium requires y² = k(1 − y)(q − y). Sq denotes √(k²(q − 1)² + 4kq), the square root of this quadratic's discriminant. The theorems are two algebraic steps in solving for y.
-/

open Real

namespace LigandExchangeWithAClosedAmmonia

/-- For positive k, q and y, the difference k(1 − y)(q − y) − y² between the two sides of the equilibrium condition equals (k − 1)y² − k(q + 1)y + kq. -/
theorem equilibrium_difference_expands_to_quadratic (k q y : ℝ) (hk : 0 < k) (hq : 0 < q) (hy : 0 < y) :
    k * (1 - y) * (q - y) - y ^ 2 = (k - 1) * y ^ 2 - k * (q + 1) * y + k * q := by
  ring

/-- For a positive equilibrium constant k and a positive ammonia dose q, with Sq = √(k²(q − 1)² + 4kq), the difference k²(q + 1)² − Sq² equals 4k(k − 1)q. -/
theorem linear_coefficient_squared_minus_discriminant (k q Sq : ℝ) (hk : 0 < k) (hq : 0 < q) (eSq : Sq = √(k ^ 2 * (q - 1) ^ 2 + 4 * k * q)) :
    k ^ 2 * (q + 1) ^ 2 - Sq ^ 2 = 4 * k * (k - 1) * q := by
  subst eSq
  rw [Real.sq_sqrt (by positivity)]
  ring

end LigandExchangeWithAClosedAmmonia
